import Mathlib

/-!
# Large and small components of the Dirac 1s state for a point nucleus

An electron of mass m occupies the Dirac 1s state of a point nucleus with coupling ζ = Zα, 0 < ζ < 1. In the theorems, gs is γ = √(1 − ζ²), and r is the distance from the nucleus in units of a = ħ/(mcζ). The potential energy is V = −(1 − γ²)mc²/r.

The following are premises. The energy, excluding rest energy, is E = (γ − 1)mc². The large component φ is proportional to r^(γ−1)·exp(−r), with logarithmic derivative −[1 + (1 − γ)/r]. The small component χ carries the share w = (1 − γ)/2 of the norm. Its leading approximation χ⁽¹⁾ = σ·pφ/(2mc) satisfies |χ⁽¹⁾|/|χ| = 1 + (E − V)/(2mc²). Averages over the normalised large component are ⟨1/r⟩ = 1/γ and, for γ > 1/2, ⟨1/r²⟩ = 2/[γ(2γ − 1)].
-/

open Real

namespace LargeAndSmallComponentsOfThe

/-- For the 1s state, the expression 1 + (E − V)/(2mc²) for the ratio of the approximate to the exact small component equals (1 − w)(1 + (1 − γ)/r), where w = (1 − γ)/2. -/
theorem small_component_ratio_factorises (r gs : ℝ) (hr : 0 < r) (hgs : 0 < gs) :
    1 + (gs - 1 + (1 - gs ^ 2) / r) / 2 = (1 - (1 - gs) / 2) * (1 + (1 - gs) / r) := by
  ring

/-- With 1/γ inserted for ⟨1/r⟩ and 2/[γ(2γ − 1)] for ⟨1/r²⟩, the sum 1 + 2(1 − γ)⟨1/r⟩ + (1 − γ)²⟨1/r²⟩ equals 1/(2γ − 1). For γ > 1/2 this sum is the mean square of the logarithmic derivative of the large component. -/
theorem mean_square_log_derivative_closed_form (gs : ℝ) (hgs : 0 < gs) (hne : gs * (2 * gs - 1) ≠ 0) (hne1 : 2 * gs - 1 ≠ 0) :
    1 + 2 * (1 - gs) / gs + 2 * (1 - gs) ^ 2 / (gs * (2 * gs - 1)) = 1 / (2 * gs - 1) := by
  field_simp
  ring

end LargeAndSmallComponentsOfThe
